import Mathlib

/-!
# Loading in selective epitaxy with simultaneous HCl etching

Selective epitaxy fills windows covering a fraction f of a wafer, while HCl etches the film. In steady state, each reactant reaches the surface with a constant mass-transfer coefficient, has a uniform surface concentration, and is consumed only in the windows, at a rate proportional to that concentration. The net thickness rate is gd/(1 + a·f) − gx/(1 + b·f). Here gd and gx are the deposition and etch rates in the limit f → 0, and a and b are the ratios of surface reaction constant to mass-transfer coefficient for the deposition precursor and HCl.

bal is the net rate for gx = a·gd/b. mat1 is the net rate for gx = (a·gd/b)(1 + b·f1)/(1 + a·f1), where f1 is a chosen open fraction. r stands for a·b·f·(f1 − f)/((1 + a·f)(1 + b·f)).
-/

open Real

namespace LoadingInSelectiveEpitaxyWithSimultaneous

/-- The derivative of the net rate with respect to the open fraction, taken at zero open fraction, is b·gx − a·gd. -/
theorem net_rate_slope_at_zero_open_fraction (a b gd gx : ℝ) (ha : 0 < a) (hb : 0 < b) (hgd : 0 < gd) (hgx : 0 < gx)
    (hne : 1 + a * 0 ≠ 0) (hne1 : 1 + b * 0 ≠ 0) :
    deriv (fun f ↦ gd / (1 + a * f) - gx / (1 + b * f)) 0 = b * gx - a * gd := by
  have hder : HasDerivAt (fun f ↦ gd / (1 + a * f) - gx / (1 + b * f)) _ 0 :=
    ((hasDerivAt_const _ gd).fun_div (((hasDerivAt_id' _).const_mul a).const_add 1) (by positivity)).fun_sub ((hasDerivAt_const _ gx).fun_div (((hasDerivAt_id' _).const_mul b).const_add 1) (by positivity))
  rw [hder.deriv]
  ring

/-- If the low-density etch rate is a·gd/b, the derivative of the net rate with respect to the open fraction is zero at zero open fraction. -/
theorem slope_vanishes_at_balanced_etch_rate (a b gd : ℝ) (ha : 0 < a) (hb : 0 < b) (hgd : 0 < gd) (hne : 1 + a * 0 ≠ 0)
    (hne1 : 1 + b * 0 ≠ 0) :
    deriv (fun f ↦ gd / (1 + a * f) - a * gd / b / (1 + b * f)) 0 = 0 := by
  have hder : HasDerivAt (fun f ↦ gd / (1 + a * f) - a * gd / b / (1 + b * f)) _ 0 :=
    ((hasDerivAt_const _ gd).fun_div (((hasDerivAt_id' _).const_mul a).const_add 1) (by positivity)).fun_sub ((hasDerivAt_const _ (a * gd / b)).fun_div (((hasDerivAt_id' _).const_mul b).const_add 1) (by positivity))
  rw [hder.deriv]
  field_simp
  ring

/-- With the low-density etch rate a·gd/b, the net rate at open fraction f differs from that at zero open fraction by a·gd·(a − b)·f²/((1 + a·f)(1 + b·f)). -/
theorem residual_loading_at_balanced_etch_rate (a b f gd bal : ℝ) (ha : 0 < a) (hb : 0 < b) (hf : 0 < f) (hgd : 0 < gd)
    (hne : 1 + a * 0 ≠ 0) (hne1 : 1 + b * 0 ≠ 0)
    (ebal : bal = gd / (1 + a * f) - a * gd / b / (1 + b * f)) :
    bal - (gd / (1 + a * 0) - a * gd / b / (1 + b * 0)) = a * gd * (a - b) * f ^ 2 / ((1 + a * f) * (1 + b * f)) := by
  subst ebal
  field_simp
  ring

/-- With the low-density etch rate a·gd/b, subtracting the quadratic term a·gd·(a − b)·f² from the change in net rate leaves a·gd·(b − a)·f³·(a + b + a·b·f)/((1 + a·f)(1 + b·f)). -/
theorem remainder_beyond_quadratic_loading (a b f gd bal : ℝ) (ha : 0 < a) (hb : 0 < b) (hf : 0 < f) (hgd : 0 < gd)
    (hne : 1 + a * 0 ≠ 0) (hne1 : 1 + b * 0 ≠ 0)
    (ebal : bal = gd / (1 + a * f) - a * gd / b / (1 + b * f)) :
    bal - (gd / (1 + a * 0) - a * gd / b / (1 + b * 0)) - a * gd * (a - b) * f ^ 2 = a * gd * (b - a) * f ^ 3 * (a + b + a * b * f) / ((1 + a * f) * (1 + b * f)) := by
  subst ebal
  field_simp
  ring

/-- With the low-density etch rate a·gd/b, the net rate is gd·(b − a)/b times the factor (1 + (a + b)·f)/((1 + a·f)(1 + b·f)). -/
theorem balanced_net_rate_factored (a b f gd bal : ℝ) (ha : 0 < a) (hb : 0 < b) (hf : 0 < f) (hgd : 0 < gd)
    (ebal : bal = gd / (1 + a * f) - a * gd / b / (1 + b * f)) :
    bal = gd * (b - a) / b * (1 + (a + b) * f) / ((1 + a * f) * (1 + b * f)) := by
  subst ebal
  field_simp
  ring

/-- With the etch rate set for the chosen open fraction f1, the net rate at open fraction f differs from that at zero open fraction by r times gd·(b − a)/(b·(1 + a·f1)). -/
theorem rate_change_with_etch_matched_at_chosen_open_fraction (a b f f1 gd mat1 r : ℝ) (ha : 0 < a) (hb : 0 < b) (hf : 0 < f) (hf1 : 0 < f1)
    (hgd : 0 < gd) (hne : 1 + a * 0 ≠ 0) (hne1 : 1 + b * 0 ≠ 0)
    (emat1 : mat1 = gd / (1 + a * f) - a * gd / b * (1 + b * f1) / (1 + a * f1) / (1 + b * f))
    (er : r = a * b * f * (f1 - f) / ((1 + a * f) * (1 + b * f))) :
    mat1 - (gd / (1 + a * 0) - a * gd / b * (1 + b * f1) / (1 + a * f1) / (1 + b * 0)) = r * gd * (b - a) / (b * (1 + a * f1)) := by
  subst er emat1
  field_simp
  ring

end LoadingInSelectiveEpitaxyWithSimultaneous
